import Mathlib

/-!
# Trapped gas dissolving in an imprint resist

A rigid mould seals nitrogen at pressure pz in trenches of depth Hs and area fraction fA. It is pressed into an initially gas-free resist of fixed volume and mean thickness Ls. The gas is ideal and isothermal, and none escapes; RT is the gas constant times the temperature. By Henry's law the dissolved concentration is ks·pfs, where ks is the solubility and pfs the final gas pressure. The unfilled fraction x is the remaining gas volume divided by the trench volume. Conservation of nitrogen gives x = pz/pfs − S, with the dimensionless dissolution term S = ks·RT·Ls/(fA·Hs). The final gas pressure is the load (the absolute pressure on the mould) plus the capillary pressure. In the last theorem z is the load, y1 the capillary pressure and y2 the term S.
-/

open Real

namespace TrappedGasDissolvingInAnImprint

/-- With the unfilled fraction x = pz/pfs − S, the nitrogen left as gas plus the nitrogen dissolved in the resist equals the amount initially sealed in, all per unit area. -/
theorem unfilled_fraction_satisfies_nitrogen_balance (fA Hs Ls ks RT pz pfs : ℝ) (hfA : 0 < fA) (hHs : 0 < Hs) (hLs : 0 < Ls) (hks : 0 < ks)
    (hRT : 0 < RT) (hpz : 0 < pz) (hpfs : 0 < pfs) :
    (pz / pfs - ks * RT * Ls / (fA * Hs)) * fA * Hs * pfs / RT + ks * pfs * Ls = fA * Hs * pz / RT := by
  field_simp
  ring

/-- The unfilled fraction pz/pfs − S is zero when the mean resist thickness equals fA·Hs·pz/(ks·RT·pfs). -/
theorem unfilled_fraction_zero_at_threshold_thickness (fA Hs ks RT pz pfs : ℝ) (hfA : 0 < fA) (hHs : 0 < Hs) (hks : 0 < ks) (hRT : 0 < RT)
    (hpz : 0 < pz) (hpfs : 0 < pfs) :
    pz / pfs - ks * RT * (fA * Hs * pz / (ks * RT * pfs)) / (fA * Hs) = 0 := by
  field_simp
  ring

/-- At fixed load z and dissolution term y2, the derivative of the unfilled fraction pz/(z + y1) − y2 with respect to the capillary pressure y1 is −pz/(z + y1)². -/
theorem deriv_unfilled_fraction_wrt_capillary_pressure (z y1 y2 pz : ℝ) (hz : 0 < z) (hy1 : 0 < y1) (hy2 : 0 < y2) (hpz : 0 < pz) :
    deriv (fun y1 ↦ pz / (z + y1) - y2) y1 = (-pz) / (z + y1) ^ 2 := by
  have hder : HasDerivAt (fun y1 ↦ pz / (z + y1) - y2) _ y1 :=
    ((hasDerivAt_const _ pz).fun_div ((hasDerivAt_id' _).const_add z) (by positivity)).sub_const y2
  rw [hder.deriv]
  ring

end TrappedGasDissolvingInAnImprint
